import Mathlib

/-!
# Entropy and Gibbs energy of an undercooled liquid alloy for two heat-capacity laws

A liquid alloy is undercooled at constant pressure below its eutectic temperature tm without crystallising, and stays in internal equilibrium. It is compared with a crystalline mixture whose phase fractions and phase compositions stay as they are at tm, where the two have equal Gibbs energies. All differences are liquid minus crystalline mixture, per mole of atoms. The temperature is t, the entropy of fusion at tm is sf, and the heat-capacity difference at tm is c0. Two laws are used for the heat-capacity difference below tm: it is either constant, c0, or inversely proportional to temperature, c0·tm/t. The Kauzmann temperature is the temperature at which the entropy difference vanishes.
-/

open Real

namespace EntropyAndGibbsEnergyOfAn

/-- For a heat-capacity difference inversely proportional to temperature, the entropy difference falls by exactly the entropy of fusion between tm and the Kauzmann temperature tm/(1 + sf/c0). -/
theorem entropy_loss_at_kauzmann_temperature_inverse_law (tm c0 sf : ℝ) (htm : 0 < tm) (hc0 : 0 < c0) (hsf : 0 < sf) :
    c0 * (tm / (tm / (1 + sf / c0)) - 1) = sf := by
  field_simp
  ring

/-- For a constant heat-capacity difference, the derivative of the Gibbs energy difference with respect to temperature is minus the entropy difference sf − c0·ln(tm/t). -/
theorem deriv_gibbs_difference_eq_neg_entropy_difference_constant_law (t tm c0 sf : ℝ) (ht : 0 < t) (htm : 0 < tm) (hc0 : 0 < c0) (hsf : 0 < sf) :
    deriv (fun t ↦ (tm - t) * (sf - c0) + c0 * t * log (tm / t)) t = -(sf - c0 * log (tm / t)) := by
  have hder : HasDerivAt (fun t ↦ (tm - t) * (sf - c0) + c0 * t * log (tm / t)) _ t :=
    (((hasDerivAt_id' _).const_sub tm).mul_const (sf - c0)).fun_add (((hasDerivAt_id' _).const_mul c0).fun_mul (((hasDerivAt_const _ tm).fun_div (hasDerivAt_id' _) (by positivity)).log (by positivity)))
  rw [hder.deriv]
  field_simp
  ring

/-- For a heat-capacity difference inversely proportional to temperature, the derivative of the Gibbs energy difference with respect to temperature is minus the entropy difference sf − c0·(tm/t − 1). -/
theorem deriv_gibbs_difference_eq_neg_entropy_difference_inverse_law (t tm c0 sf : ℝ) (ht : 0 < t) (htm : 0 < tm) (hc0 : 0 < c0) (hsf : 0 < sf) :
    deriv (fun t ↦ (tm - t) * (sf + c0) - c0 * tm * log (tm / t)) t = -(sf - c0 * (tm / t - 1)) := by
  have hder : HasDerivAt (fun t ↦ (tm - t) * (sf + c0) - c0 * tm * log (tm / t)) _ t :=
    (((hasDerivAt_id' _).const_sub tm).mul_const (sf + c0)).fun_sub ((((hasDerivAt_const _ tm).fun_div (hasDerivAt_id' _) (by positivity)).log (by positivity)).const_mul (c0 * tm))
  rw [hder.deriv]
  field_simp
  ring

end EntropyAndGibbsEnergyOfAn
